import Mathlib

/-!
# Hubbard model: self-energy tail, atomic limit and occupation of an isolated site

The paramagnetic single-band Hubbard model is treated in dynamical mean-field theory with interpolative iterated perturbation theory (ħ = kB = 1). Its self-energy, built from the second-order diagram on an auxiliary Green function, is matched to the high-frequency tail and to the isolated site. Us > 0 is the on-site repulsion, m the chemical potential, w the real frequency measured from m, ns the occupation per spin, and nz the auxiliary Green function's occupation per spin. The isolated site has self-energy Sat and Green function gat, taken to have poles of weight 1 − ns at w = −m and ns at w = Us − m. At temperature T, z = exp(m/T) and q = exp(−Us/T). These poles have Fermi factors z/(1 + z) and qz/(1 + qz), and the site's partition function is 1 + 2z + qz².
-/

open Real

namespace HubbardModelSelfEnergyTailAtomic

/-- The two weights in the high-frequency tail of the second-order self-energy, (1 − nz)²·nz and nz²·(1 − nz), add up to nz·(1 − nz). -/
theorem second_order_tail_weights_sum (nz : ℝ) (hnz : 0 < nz) :
    (1 - nz) ^ 2 * nz + nz ^ 2 * (1 - nz) = nz * (1 - nz) := by
  ring

/-- For the two-pole Green function gat of an isolated site, the Dyson expression w + m − 1/gat equals the atomic self-energy Sat = Us·ns + Us²·ns·(1 − ns)/(w + m − (1 − ns)·Us), wherever the denominators are nonzero. -/
theorem atomic_self_energy_from_dyson_equation (Us ns m w Sat gat : ℝ) (hUs : 0 < Us) (hns : 0 < ns) (hne : w + m - (1 - ns) * Us ≠ 0)
    (hne1 : w + m ≠ 0) (hne2 : w + m - Us ≠ 0) (hne3 : gat ≠ 0)
    (eSat : Sat = Us * ns + Us ^ 2 * ns * (1 - ns) / (w + m - (1 - ns) * Us))
    (egat : gat = (1 - ns) / (w + m) + ns / (w + m - Us)) :
    w + m - 1 / gat = Sat := by
  subst egat eSat
  grind

/-- At occupation 1/2 per spin and zero frequency, the inverse Green function of an isolated site equals m·(m − Us)/(m − Us/2), provided the denominators are nonzero. -/
theorem half_filled_atomic_inverse_green_function_at_zero_frequency (Us m : ℝ) (hUs : 0 < Us) (hne : (1 - 1 / 2) / (0 + m) + 1 / 2 / (0 + m - Us) ≠ 0)
    (hne1 : 0 + m ≠ 0) (hne2 : 0 + m - Us ≠ 0) (hne3 : m - Us / 2 ≠ 0) :
    1 / ((1 - 1 / 2) / (0 + m) + 1 / 2 / (0 + m - Us)) = m * (m - Us) / (m - Us / 2) := by
  field_simp
  ring

/-- The occupation held by the two poles of the isolated site's Green function, minus ns, equals (1 − ns)·q·z² + (1 − 2·ns)·z − ns after multiplication by (1 + z)(1 + q·z). -/
theorem atomic_particle_count_reduces_to_quadratic (z q ns : ℝ) (hz : 0 < z) (hq : 0 < q) (hns : 0 < ns) :
    ((1 - ns) * z / (1 + z) + ns * q * z / (1 + q * z) - ns) * (1 + z) * (1 + q * z) = (1 - ns) * q * z ^ 2 + (1 - 2 * ns) * z - ns := by
  field_simp
  ring

/-- For an isolated site, the statistical weight z + q·z² of the states containing an electron of a given spin, minus ns times the partition function, equals (1 − ns)·q·z² + (1 − 2·ns)·z − ns. This is the same quadratic as in the particle count from the Green function. -/
theorem partition_function_occupation_gives_same_quadratic (z q ns : ℝ) (hz : 0 < z) (hq : 0 < q) (hns : 0 < ns) :
    z + q * z ^ 2 - ns * (1 + 2 * z + q * z ^ 2) = (1 - ns) * q * z ^ 2 + (1 - 2 * ns) * z - ns := by
  ring

end HubbardModelSelfEnergyTailAtomic
